import Mathlib

/-!
# Temperature dependence of the Si to SiO₂ selectivity in spontaneous etching

Silicon (a) and silicon dioxide (b), both at absolute temperature Tsy, are etched by one species of halogen atom of mass msy, arriving from a Maxwellian gas of number density nsy. Boltzmann's constant is ksy, and x = 1/Tsy is the inverse temperature. Both surfaces receive the same flux Γ; with the gas at the surface temperature, Γ = nsy·√(ksy/(2π·msy·x)).

First-order Arrhenius kinetics is assumed: the surfaces recede at the rates Aa·Γ·exp(−Ea·x/ksy) and Ab·Γ·exp(−Eb·x/ksy). Ea and Eb are constant activation energies per reaction event. Aa and Ab are constant volumes: the prefactor of the reaction probability divided by the product of the halogen atoms consumed per silicon atom and the solid's number density of silicon atoms. The selectivity, the silicon rate over the oxide rate, is S = (Aa/Ab)·exp((Eb − Ea)/(ksy·Tsy)). All parameters are taken positive.
-/

open Real

namespace TemperatureDependenceOfTheSiTo

/-- With gas and surfaces at one temperature and the gas density fixed, the logarithm of the silicon etch rate minus that of the oxide etch rate has derivative (Eb − Ea)/ksy with respect to the inverse temperature x. -/
theorem log_etch_rate_difference_slope_in_inverse_temperature (msy ksy nsy x Aa Ab Ea Eb : ℝ) (hmsy : 0 < msy) (hksy : 0 < ksy) (hnsy : 0 < nsy)
    (hx : 0 < x) (hAa : 0 < Aa) (hAb : 0 < Ab) (hEa : 0 < Ea) (hEb : 0 < Eb) :
    deriv (fun x ↦ log (Aa * nsy * √(ksy / (2 * π * msy * x)) * exp ((-Ea) * x / ksy)) - log (Ab * nsy * √(ksy / (2 * π * msy * x)) * exp ((-Eb) * x / ksy))) x = (Eb - Ea) / ksy := by
  have hder : HasDerivAt (fun x ↦ log (Aa * nsy * √(ksy / (2 * π * msy * x)) * exp ((-Ea) * x / ksy)) - log (Ab * nsy * √(ksy / (2 * π * msy * x)) * exp ((-Eb) * x / ksy))) _ x :=
    ((((((hasDerivAt_const _ ksy).fun_div ((hasDerivAt_id' _).const_mul (2 * π * msy)) (by positivity)).sqrt (by positivity)).const_mul (Aa * nsy)).fun_mul (((hasDerivAt_id' _).const_mul (-Ea)).div_const ksy).exp).log (by positivity)).fun_sub ((((((hasDerivAt_const _ ksy).fun_div ((hasDerivAt_id' _).const_mul (2 * π * msy)) (by positivity)).sqrt (by positivity)).const_mul (Ab * nsy)).fun_mul (((hasDerivAt_id' _).const_mul (-Eb)).div_const ksy).exp).log (by positivity))
  rw [hder.deriv]
  field_simp
  ring

/-- The logarithm of the selectivity S = (Aa/Ab)·exp((Eb − Ea)/(ksy·Tsy)) has derivative −(Eb − Ea)/(ksy·Tsy²) with respect to the temperature Tsy. -/
theorem log_selectivity_slope_in_temperature (ksy Tsy Aa Ab Ea Eb : ℝ) (hksy : 0 < ksy) (hTsy : 0 < Tsy) (hAa : 0 < Aa) (hAb : 0 < Ab)
    (hEa : 0 < Ea) (hEb : 0 < Eb) :
    deriv (fun Tsy ↦ log (Aa / Ab * exp ((Eb - Ea) / (ksy * Tsy)))) Tsy = (-(Eb - Ea)) / (ksy * Tsy ^ 2) := by
  have hder : HasDerivAt (fun Tsy ↦ log (Aa / Ab * exp ((Eb - Ea) / (ksy * Tsy)))) _ Tsy :=
    (((hasDerivAt_const _ (Eb - Ea)).fun_div ((hasDerivAt_id' _).const_mul ksy) (by positivity)).exp.const_mul (Aa / Ab)).log (by positivity)
  rw [hder.deriv]
  field_simp
  ring

end TemperatureDependenceOfTheSiTo
